import Mathlib

/-!
# Thresholds at the outer and middle dividing surfaces in a capture model of OH + C₂H₄

The addition OH + C₂H₄ → C₂H₄OH is modelled as passing through a weakly bound complex between an outer and an inner bottleneck. The reactants have reduced mass m0, and their orbital angular momentum L is assumed conserved. They attract with the potential −w0·r0⁶/r⁶ down to the separation r = r0, where its depth is w0 and a middle dividing surface is placed. The dimensionless angular momentum l is defined by L² = l²·6·m0·w0·r0², so the effective potential is U(r) = L²/(2·m0·r²) − w0·r0⁶/r⁶. For l < 1 the centrifugal barrier lies at r = r0/√l, outside r0, and serves as the outer dividing surface. The threshold energy of each of these two surfaces is the value of U there, measured from the separated reactants. The quantities r0, w0, m0 and l are all positive.
-/

open Real

namespace ThresholdsAtTheOuterAndMiddle

/-- At the separation r0/√l, the position of the centrifugal barrier when l < 1, the effective potential equals 2·w0·l³. -/
theorem effective_potential_at_centrifugal_barrier (r0 w0 m0 l : ℝ) (hr0 : 0 < r0) (hw0 : 0 < w0) (hm0 : 0 < m0) (hl : 0 < l) :
    l ^ 2 * 6 * m0 * w0 * r0 ^ 2 / (2 * m0 * (r0 / √l) ^ 2) - w0 * r0 ^ 6 / (r0 / √l) ^ 6 = 2 * w0 * l ^ 3 := by
  grind

/-- At the middle surface, at separation r0, the effective potential equals w0·(3l² − 1). -/
theorem effective_potential_at_middle_surface (r0 w0 m0 l : ℝ) (hr0 : 0 < r0) (hw0 : 0 < w0) (hm0 : 0 < m0) (hl : 0 < l) :
    l ^ 2 * 6 * m0 * w0 * r0 ^ 2 / (2 * m0 * r0 ^ 2) - w0 * r0 ^ 6 / r0 ^ 6 = w0 * (3 * l ^ 2 - 1) := by
  field_simp
  ring

/-- In units of w0, the difference between 2l³ (the outer threshold when l < 1) and the middle threshold 3l² − 1 equals (1 − l)²·(1 + 2l). -/
theorem outer_minus_middle_threshold_factorization (l : ℝ) (hl : 0 < l) :
    2 * l ^ 3 - (3 * l ^ 2 - 1) = (1 - l) ^ 2 * (1 + 2 * l) := by
  ring

end ThresholdsAtTheOuterAndMiddle
